import Mathlib

/-!
# Sensitivity of the residual TM0 power in a silicon rib taper

A silicon rib widens linearly through the avoided crossing of the modes TM0 and TE1, and TM0 is launched. The model has two modes, constant real coupling, no loss and no reflection. For a full sweep through the crossing, the fraction of power left in TM0 is taken to be exp(−Es), with Es = π²n²t/(xkq).

Here t is the length of the taper, n the smallest difference in effective index between the two local eigenmodes, and x the vacuum wavelength. The total change in rib width over the length t is q. The constant k is the derivative, with respect to rib width, of the index difference n_TE1 − n_TM0 of the unmixed modes. All five quantities are positive.
-/

open Real

namespace SensitivityOfTheResidualTmPower

/-- The derivative of the residual power fraction with respect to the taper length, all else fixed, is −Es/t times that fraction. -/
theorem deriv_residual_power_wrt_length (x k q n t Es : ℝ) (hx : 0 < x) (hk : 0 < k) (hq : 0 < q) (hn : 0 < n) (ht : 0 < t)
    (eEs : Es = π ^ 2 * n ^ 2 * t / (x * k * q)) :
    deriv (fun t ↦ exp (-(π ^ 2 * n ^ 2 * t / (x * k * q)))) t = (-Es) / t * exp (-Es) := by
  subst eEs
  have hder : HasDerivAt (fun t ↦ exp (-(π ^ 2 * n ^ 2 * t / (x * k * q)))) _ t :=
    (((hasDerivAt_id' _).const_mul (π ^ 2 * n ^ 2)).div_const (x * k * q)).fun_neg.exp
  rw [hder.deriv]
  field_simp

/-- The derivative of the residual power fraction with respect to the smallest index splitting, all else fixed, is −2Es/n times that fraction. -/
theorem deriv_residual_power_wrt_index_splitting (x k q n t Es : ℝ) (hx : 0 < x) (hk : 0 < k) (hq : 0 < q) (hn : 0 < n) (ht : 0 < t)
    (eEs : Es = π ^ 2 * n ^ 2 * t / (x * k * q)) :
    deriv (fun n ↦ exp (-(π ^ 2 * n ^ 2 * t / (x * k * q)))) n = (-2) * Es / n * exp (-Es) := by
  subst eEs
  have hder : HasDerivAt (fun n ↦ exp (-(π ^ 2 * n ^ 2 * t / (x * k * q)))) _ n :=
    (((((hasDerivAt_id' _).fun_pow 2).const_mul (π ^ 2)).mul_const t).div_const (x * k * q)).fun_neg.exp
  rw [hder.deriv]
  field_simp
  ring

/-- The derivative of the residual power fraction with respect to the wavelength, all else fixed, is Es/x times that fraction. -/
theorem deriv_residual_power_wrt_wavelength (x k q n t Es : ℝ) (hx : 0 < x) (hk : 0 < k) (hq : 0 < q) (hn : 0 < n) (ht : 0 < t)
    (eEs : Es = π ^ 2 * n ^ 2 * t / (x * k * q)) :
    deriv (fun x ↦ exp (-(π ^ 2 * n ^ 2 * t / (x * k * q)))) x = Es / x * exp (-Es) := by
  subst eEs
  have hder : HasDerivAt (fun x ↦ exp (-(π ^ 2 * n ^ 2 * t / (x * k * q)))) _ x :=
    ((hasDerivAt_const _ (π ^ 2 * n ^ 2 * t)).fun_div (((hasDerivAt_id' _).mul_const k).mul_const q) (by positivity)).fun_neg.exp
  rw [hder.deriv]
  field_simp
  ring

end SensitivityOfTheResidualTmPower
